import Mathlib

/-!
# Lower excitation energy of a model with one single and one double excitation

In CC2 and ADC(2), an excitation energy is an eigenvalue of a matrix over the single and double excitations of a Hartree–Fock determinant. With one excitation of each kind, this is a 2×2 matrix with rows (ss, uu) and (vv, dd). Here ss and dd are the diagonal elements of the single and the double excitation, and uu and vv are the couplings, which need not be equal. All four elements are assumed real and positive. The closed form of the lower eigenvalue is taken as given: om = (ss + dd − qq)/2, where qq = √((dd − ss)² + 4·uu·vv) is the gap between the two eigenvalues. The quantity dl = dd − om is the diagonal element of the double excitation minus the lower eigenvalue. Each derivative is taken with respect to ss or dd, with the other three elements fixed.
-/

open Real

namespace LowerExcitationEnergyOfAModel

/-- The diagonal element of the double excitation minus the lower eigenvalue, dl = dd − om, equals (qq + dd − ss)/2. -/
theorem doubles_diagonal_minus_lower_eigenvalue (ss uu vv dd qq om dl : ℝ) (hss : 0 < ss) (huu : 0 < uu) (hvv : 0 < vv) (hdd : 0 < dd)
    (eqq : qq = √((dd - ss) ^ 2 + 4 * uu * vv)) (eom : om = (ss + dd - qq) / 2)
    (edl : dl = dd - om) :
    dl = (qq + dd - ss) / 2 := by
  subst edl eom eqq
  ring

/-- The partial derivatives of the lower eigenvalue with respect to the two diagonal elements ss and dd, at fixed couplings, add up to 1. -/
theorem lower_eigenvalue_diagonal_derivatives_sum_to_one (ss uu vv dd : ℝ) (hss : 0 < ss) (huu : 0 < uu) (hvv : 0 < vv) (hdd : 0 < dd) :
    deriv (fun ss ↦ (ss + dd - √((dd - ss) ^ 2 + 4 * uu * vv)) / 2) ss + deriv (fun dd ↦ (ss + dd - √((dd - ss) ^ 2 + 4 * uu * vv)) / 2) dd = 1 := by
  have hder1 : HasDerivAt (fun ss ↦ (ss + dd - √((dd - ss) ^ 2 + 4 * uu * vv)) / 2) _ ss :=
    (((hasDerivAt_id' _).add_const dd).fun_sub (((((hasDerivAt_id' _).const_sub dd).fun_pow 2).add_const (4 * uu * vv)).sqrt (by positivity))).div_const 2
  have hder2 : HasDerivAt (fun dd ↦ (ss + dd - √((dd - ss) ^ 2 + 4 * uu * vv)) / 2) _ dd :=
    (((hasDerivAt_id' _).const_add ss).fun_sub (((((hasDerivAt_id' _).sub_const ss).fun_pow 2).add_const (4 * uu * vv)).sqrt (by positivity))).div_const 2
  rw [hder1.deriv, hder2.deriv]
  ring

end LowerExcitationEnergyOfAModel
